import Mathlib

/-!
# Face conditions for the radial heat modes of a cooled round plate

A round plate of radius b, thickness t and constant isotropic conductivity k is in a steady state. Uniform flux enters through a centred disc on one face; the rest of that face and the rim are adiabatic. The opposite face is cooled through a film with uniform coefficient h.

The temperature above the coolant is a part independent of the distance r from the axis, plus a sum of modes (p·b/k)·J₀(y·r/b)·Z(z). Here y is a positive zero of the Bessel function J₁, and p is the coefficient of J₀(y·r/b) in the flux entering the heated face. The variable z is the depth below the heated face divided by b, tau = t/b, and B = h·b/k. The depth profile is

Z(z) = [y·cosh(y·(tau − z)) + B·sinh(y·(tau − z))] / (y·[y·sinh(y·tau) + B·cosh(y·tau)]).
-/

open Real

namespace FaceConditionsForTheRadialHeat

/-- At the heated face, z = 0, the depth profile satisfies the supplied-flux condition −dZ/dz = 1. -/
theorem mode_profile_satisfies_heated_face_flux_condition (y tau B : ℝ) (hy : 0 < y) (htau : 0 < tau) (hB : 0 < B) :
    -deriv (fun z ↦ (y * cosh (y * (tau - z)) + B * sinh (y * (tau - z))) / (y * (y * sinh (y * tau) + B * cosh (y * tau)))) 0 = 1 := by
  have hder : HasDerivAt (fun z ↦ (y * cosh (y * (tau - z)) + B * sinh (y * (tau - z))) / (y * (y * sinh (y * tau) + B * cosh (y * tau)))) _ 0 :=
    (((((hasDerivAt_id' _).const_sub tau).const_mul y).cosh.const_mul y).fun_add ((((hasDerivAt_id' _).const_sub tau).const_mul y).sinh.const_mul B)).div_const (y * (y * sinh (y * tau) + B * cosh (y * tau)))
  rw [hder.deriv]
  field_simp
  ring

/-- At the cooled face, z = tau, the depth profile satisfies the film condition −dZ/dz = B·Z. -/
theorem mode_profile_satisfies_cooled_face_film_condition (y tau B : ℝ) (hy : 0 < y) (htau : 0 < tau) (hB : 0 < B) :
    -deriv (fun z ↦ (y * cosh (y * (tau - z)) + B * sinh (y * (tau - z))) / (y * (y * sinh (y * tau) + B * cosh (y * tau)))) tau = B * ((y * cosh (y * (tau - tau)) + B * sinh (y * (tau - tau))) / (y * (y * sinh (y * tau) + B * cosh (y * tau)))) := by
  have hder : HasDerivAt (fun z ↦ (y * cosh (y * (tau - z)) + B * sinh (y * (tau - z))) / (y * (y * sinh (y * tau) + B * cosh (y * tau)))) _ tau :=
    (((((hasDerivAt_id' _).const_sub tau).const_mul y).cosh.const_mul y).fun_add ((((hasDerivAt_id' _).const_sub tau).const_mul y).sinh.const_mul B)).div_const (y * (y * sinh (y * tau) + B * cosh (y * tau)))
  rw [hder.deriv]
  simp
  ring

end FaceConditionsForTheRadialHeat
